import Mathlib

/-!
# Electron repulsion and lattice relaxation at an oxygen vacancy

An oxygen vacancy holds n = 0, 1 or 2 electrons in one orbital, and the surrounding lattice is described by one collective displacement Q, measured from the relaxed geometry of the empty vacancy. The energy is taken as eps·n + U·n·(n − 1)/2 − n·F·Q + K·Q²/2. Here eps is the orbital energy per electron at Q = 0, U the repulsion energy of two electrons in the orbital, F the force each electron exerts on the coordinate Q, and K the stiffness of the lattice along Q. U and K do not depend on Q or n. Erel is the relaxed energy, that is, the energy at Q = n·F/K; r0, r1 and r2 are the relaxed energies for zero, one and two electrons.
-/

open Real

namespace ElectronRepulsionAndLatticeRelaxationAt

/-- The derivative of the energy with respect to Q, at fixed n, equals K times the difference Q − n·F/K. -/
theorem energy_derivative_proportional_to_deviation_from_relaxed_displacement (eps U F K n Q : ℝ) (heps : 0 < eps) (hU : 0 < U) (hF : 0 < F) (hK : 0 < K) (hn : 0 < n) :
    deriv (fun Q ↦ eps * n + U * n * (n - 1) / 2 - n * F * Q + K * Q ^ 2 / 2) Q = K * (Q - n * F / K) := by
  have hder : HasDerivAt (fun Q ↦ eps * n + U * n * (n - 1) / 2 - n * F * Q + K * Q ^ 2 / 2) _ Q :=
    (((hasDerivAt_id' _).const_mul (n * F)).const_sub (eps * n + U * n * (n - 1) / 2)).fun_add ((((hasDerivAt_id' _).fun_pow 2).const_mul K).div_const 2)
  rw [hder.deriv]
  field_simp
  ring

/-- The relaxed energy has the form of an orbital term plus a repulsion term, with the orbital energy eps replaced by eps − F²/(2K) and the repulsion energy U replaced by U − F²/K. -/
theorem relaxed_energy_with_shifted_level_and_repulsion (eps U F K n Erel : ℝ) (heps : 0 < eps) (hU : 0 < U) (hF : 0 < F) (hK : 0 < K)
    (hn : 0 < n)
    (eErel : Erel = eps * n + U * n * (n - 1) / 2 - n * F * (n * F / K) + K * (n * F / K) ^ 2 / 2) :
    Erel = n * (eps - F ^ 2 / (2 * K)) + (U - F ^ 2 / K) * n * (n - 1) / 2 := by
  subst eErel
  field_simp
  ring

/-- The relaxed energies of a doubly occupied and an empty vacancy together, minus those of two singly occupied vacancies, give U − F²/K. -/
theorem pair_reaction_energy_with_relaxation (eps U F K r0 r1 r2 : ℝ) (heps : 0 < eps) (hU : 0 < U) (hF : 0 < F) (hK : 0 < K)
    (er0 : r0 = eps * 0 + U * 0 * (0 - 1) / 2 - 0 * F * (0 * F / K) + K * (0 * F / K) ^ 2 / 2)
    (er1 : r1 = eps * 1 + U * 1 * (1 - 1) / 2 - 1 * F * (1 * F / K) + K * (1 * F / K) ^ 2 / 2)
    (er2 : r2 = eps * 2 + U * 2 * (2 - 1) / 2 - 2 * F * (2 * F / K) + K * (2 * F / K) ^ 2 / 2) :
    r2 + r0 - 2 * r1 = U - F ^ 2 / K := by
  subst er2 er1 er0
  field_simp
  ring

/-- At one common displacement Q, the energies of a doubly occupied and an empty vacancy together, minus those of two singly occupied vacancies, give U. -/
theorem pair_reaction_energy_at_common_displacement (eps U F K Q : ℝ) (heps : 0 < eps) (hU : 0 < U) (hF : 0 < F) (hK : 0 < K) :
    eps * 2 + U * 2 * (2 - 1) / 2 - 2 * F * Q + K * Q ^ 2 / 2 + (eps * 0 + U * 0 * (0 - 1) / 2 - 0 * F * Q + K * Q ^ 2 / 2) - 2 * (eps * 1 + U * 1 * (1 - 1) / 2 - 1 * F * Q + K * Q ^ 2 / 2) = U := by
  ring

/-- The relaxed energy of the singly occupied vacancy minus the mean of the relaxed energies of the empty and the doubly occupied vacancy equals −(U − F²/K)/2. -/
theorem single_occupation_energy_relative_to_mean_of_empty_and_double (eps U F K r0 r1 r2 : ℝ) (heps : 0 < eps) (hU : 0 < U) (hF : 0 < F) (hK : 0 < K)
    (er0 : r0 = eps * 0 + U * 0 * (0 - 1) / 2 - 0 * F * (0 * F / K) + K * (0 * F / K) ^ 2 / 2)
    (er1 : r1 = eps * 1 + U * 1 * (1 - 1) / 2 - 1 * F * (1 * F / K) + K * (1 * F / K) ^ 2 / 2)
    (er2 : r2 = eps * 2 + U * 2 * (2 - 1) / 2 - 2 * F * (2 * F / K) + K * (2 * F / K) ^ 2 / 2) :
    r1 - (r0 + r2) / 2 = (-(U - F ^ 2 / K)) / 2 := by
  subst er2 er1 er0
  field_simp
  ring

/-- Half the relaxed energy of the doubly occupied vacancy equals eps + U/2 − F²/K. -/
theorem relaxed_energy_per_electron_at_double_occupation (eps U F K r2 : ℝ) (heps : 0 < eps) (hU : 0 < U) (hF : 0 < F) (hK : 0 < K)
    (er2 : r2 = eps * 2 + U * 2 * (2 - 1) / 2 - 2 * F * (2 * F / K) + K * (2 * F / K) ^ 2 / 2) :
    r2 / 2 = eps + U / 2 - F ^ 2 / K := by
  subst er2
  field_simp
  ring

/-- The relaxed energy of the doubly occupied vacancy minus that of the singly occupied vacancy equals eps + U − 3F²/(2K). -/
theorem relaxed_energy_difference_between_double_and_single_occupation (eps U F K r1 r2 : ℝ) (heps : 0 < eps) (hU : 0 < U) (hF : 0 < F) (hK : 0 < K)
    (er1 : r1 = eps * 1 + U * 1 * (1 - 1) / 2 - 1 * F * (1 * F / K) + K * (1 * F / K) ^ 2 / 2)
    (er2 : r2 = eps * 2 + U * 2 * (2 - 1) / 2 - 2 * F * (2 * F / K) + K * (2 * F / K) ^ 2 / 2) :
    r2 - r1 = eps + U - 3 * F ^ 2 / (2 * K) := by
  subst er2 er1
  field_simp
  ring

end ElectronRepulsionAndLatticeRelaxationAt
